import Mathlib

/-!
# Porosity and Densification Geometry in Intermediate-Stage Sintering

A powder compact in intermediate-stage sintering is modelled by identical space-filling truncated octahedra of edge length ls, with open cylindrical pores of radius rs along the edges. Each cell has volume 8√2 ls³ and owns 12 edge pores; their overlap at the corners is neglected. The factor kap = 3π/(2√2) relates the pore volume fraction to (rs/ls)². Vacancies are removed at the cell faces in a layer of thickness 4rs. To leading order in the pore fraction, lattice diffusion then lowers this fraction at the rate cc·DγΩ/(kT·ls³), with cc = 7√2 π, self-diffusivity D, surface energy γ, formula-unit volume Ω and thermal energy kT. The solid volume vs is constant, and vt is the total volume of solid and pores. Under grain growth, ls³ increases in proportion to 1 + y/taus, where y is the time and taus the growth time constant.
-/

open Real

namespace PorosityAndDensificationGeometryInIntermediate

/-- The volume of the 12 cylindrical edge pores divided by the cell volume equals kap times the square of the ratio of pore radius to edge length. -/
theorem pore_fraction_eq_kap_mul_sq_radius_div_edge (ls rs kap : ℝ) (hls : 0 < ls) (hrs : 0 < rs) (ekap : kap = 3 * π / (2 * √2)) :
    12 * π * rs ^ 2 * ls / (8 * √2 * ls ^ 3) = kap * (rs / ls) ^ 2 := by
  subst ekap
  field_simp
  ring

/-- With a layer thickness of four pore radii, the pore radius cancels from the geometric factor of the densification rate. What remains is cc divided by the cube of the edge length. -/
theorem pore_radius_cancels_in_densification_factor (ls rs cc : ℝ) (hls : 0 < ls) (hrs : 0 < rs) (ecc : cc = 7 * √2 * π) :
    28 * π * (4 * rs) / (rs * 8 * √2 * ls ^ 3) = cc / ls ^ 3 := by
  subst ecc
  field_simp
  rw [Real.sq_sqrt (by positivity)]
  ring

/-- At constant solid volume, the derivative of the pore fraction 1 − vs/vt with respect to the total volume equals one minus the pore fraction, divided by the total volume. -/
theorem deriv_porosity_wrt_total_volume (vs vt : ℝ) (hvs : 0 < vs) (hvt : 0 < vt) :
    deriv (fun vt ↦ 1 - vs / vt) vt = (1 - (1 - vs / vt)) / vt := by
  have hder : HasDerivAt (fun vt ↦ 1 - vs / vt) _ vt :=
    ((hasDerivAt_const _ vs).fun_div (hasDerivAt_id' _) (by positivity)).const_sub 1
  rw [hder.deriv]
  ring

/-- The derivative of taus·ln(1 + y/taus) with respect to the time y is 1/(1 + y/taus), the factor by which cubic grain growth reduces 1/ls³ from its initial value. -/
theorem deriv_log_growth_time_integral (y taus : ℝ) (hy : 0 < y) (htaus : 0 < taus) :
    deriv (fun y ↦ taus * log (1 + y / taus)) y = 1 / (1 + y / taus) := by
  have hder : HasDerivAt (fun y ↦ taus * log (1 + y / taus)) _ y :=
    ((((hasDerivAt_id' _).div_const taus).const_add 1).log (by positivity)).const_mul taus
  rw [hder.deriv]
  field_simp

end PorosityAndDensificationGeometryInIntermediate
